import Mathlib

/-!
# Precession of a gradient-modulated magnetisation in its own dipolar field

A liquid (gyromagnetic ratio γ, equilibrium magnetisation M₀ẑ) receives two 90° pulses about y enclosing a gradient pulse along the unit vector ŝ. Its spins then evolve on resonance in their dipolar field, taken in the local, secular form B = μ₀D(M/3 − M_z ẑ), with D = (3(ŝ·ẑ)² − 1)/2. The sample is unbounded; relaxation, diffusion and flow are neglected.

Here ph is the local phase imprinted by the gradient, tt the time since the second pulse, and w = γμ₀M₀D. The components of m = M/M₀ are mx, my, mz, and those of b = γB are bx, by', bz, so the precession equation reads dm/d(tt) = m × b.

In the dipole sum checking the field's sign, u = kr is modulation wavenumber times distance, and j2u is the spherical Bessel function j₂(u).
-/

open Real

namespace PrecessionOfAGradientModulatedMagnetisation

/-- For u > 0, the derivative of −j₁(u)/u with respect to u is j₂(u)/u, where j₁(u) = sin u/u² − cos u/u and j₂(u) = (3/u³ − 1/u) sin u − 3 cos u/u² are spherical Bessel functions. -/
theorem deriv_neg_j1_div_eq_j2_div (u j2u : ℝ) (hu : 0 < u) (ej2u : j2u = (3 / u ^ 3 - 1 / u) * sin u - 3 * cos u / u ^ 2) :
    deriv (fun u ↦ (-(sin u / u ^ 2 - cos u / u)) / u) u = j2u / u := by
  subst ej2u
  have hder : HasDerivAt (fun u ↦ (-(sin u / u ^ 2 - cos u / u)) / u) _ u :=
    (((hasDerivAt_id' _).sin.fun_div ((hasDerivAt_id' _).fun_pow 2) (by positivity)).fun_sub ((hasDerivAt_id' _).cos.fun_div (hasDerivAt_id' _) (by positivity))).fun_neg.fun_div (hasDerivAt_id' _) (by positivity)
  rw [hder.deriv]
  field_simp
  ring

/-- For positive ph, w and tt, the transverse magnetisation mx = −sin(ph) sin(w·tt·cos ph), my = −sin(ph) cos(w·tt·cos ph) and its dipolar field bx = w·mx/3, by' = w·my/3 give a torque m × b with zero z component. -/
theorem dipolar_torque_z_component_vanishes (ph w tt mx bx my by' : ℝ) (hph : 0 < ph) (hw : 0 < w) (htt : 0 < tt)
    (emx : mx = (-sin ph) * sin (w * tt * cos ph)) (ebx : bx = w * mx / 3)
    (emy : my = (-sin ph) * cos (w * tt * cos ph)) (eby' : by' = w * my / 3) :
    mx * by' - my * bx = 0 := by
  subst eby' emy ebx emx
  ring

/-- For positive ph, w and tt, the time derivative of mx = −sin(ph) sin(w·tt·cos ph) equals the x component of m × b, where my = −sin(ph) cos(w·tt·cos ph), mz = −cos ph and b is γ times the secular dipolar field. -/
theorem mx_satisfies_precession_equation (ph w tt my by' mz bz : ℝ) (hph : 0 < ph) (hw : 0 < w) (htt : 0 < tt)
    (emy : my = (-sin ph) * cos (w * tt * cos ph)) (eby' : by' = w * my / 3)
    (emz : mz = -cos ph) (ebz : bz = w * (mz / 3 - mz)) :
    deriv (fun tt ↦ (-sin ph) * sin (w * tt * cos ph)) tt = my * bz - mz * by' := by
  subst ebz emz eby' emy
  have hder : HasDerivAt (fun tt ↦ (-sin ph) * sin (w * tt * cos ph)) _ tt :=
    (((hasDerivAt_id' _).const_mul w).mul_const (cos ph)).sin.const_mul (-sin ph)
  rw [hder.deriv]
  ring

/-- For positive ph, w and tt, the time derivative of my = −sin(ph) cos(w·tt·cos ph) equals the y component of m × b, where mx = −sin(ph) sin(w·tt·cos ph), mz = −cos ph and b is γ times the secular dipolar field. -/
theorem my_satisfies_precession_equation (ph w tt mx bx mz bz : ℝ) (hph : 0 < ph) (hw : 0 < w) (htt : 0 < tt)
    (emx : mx = (-sin ph) * sin (w * tt * cos ph)) (ebx : bx = w * mx / 3)
    (emz : mz = -cos ph) (ebz : bz = w * (mz / 3 - mz)) :
    deriv (fun tt ↦ (-sin ph) * cos (w * tt * cos ph)) tt = mz * bx - mx * bz := by
  subst ebz emz ebx emx
  have hder : HasDerivAt (fun tt ↦ (-sin ph) * cos (w * tt * cos ph)) _ tt :=
    (((hasDerivAt_id' _).const_mul w).mul_const (cos ph)).cos.const_mul (-sin ph)
  rw [hder.deriv]
  ring

end PrecessionOfAGradientModulatedMagnetisation
